import Mathlib

/-!
# Ideality factor and barrier pinning of a metal–oxide–semiconductor contact with interface states

A metal and an n-type semiconductor are separated by a thin, charge-free oxide, with interface states at the semiconductor surface. Electrons cross by thermionic emission; the depletion approximation holds.

Capacitances per area: xi = ε_i/d (oxide permittivity over thickness), xd = ε_s/W (semiconductor permittivity over depletion width), xm = q²D_m and xs = q²D_s. D_m and D_s are the densities, per area and energy, of states in equilibrium with the metal and the semiconductor.

With B the barrier in volts from the metal Fermi level, V the forward bias and Φ_m the metal work function, bsol = dB/dV, nsol = 1/(1 − dB/dV) is the ideality factor, and ssol = q ∂B/∂Φ_m at fixed V.

For states exchanging electrons with both sides, xx = q²D for their total density D; tm, ts are the relaxation times toward the metal and semiconductor occupations fm, fs; occ is the actual occupation; wt and w are the metal's weight ts/(tm + ts).
-/

open Real

namespace IdealityFactorAndBarrierPinningOf

/-- The barrier slope dB/dV = (C_s + C_d)/(C_i + C_m + C_s + C_d) satisfies the charge balance across the oxide, differentiated with respect to bias. Here C_i, C_d, C_m and C_s are xi, xd, xm and xs. -/
theorem barrier_slope_satisfies_charge_balance (xi xd xm xs bsol : ℝ) (hxi : 0 < xi) (hxd : 0 < xd) (hxm : 0 < xm) (hxs : 0 < xs)
    (ebsol : bsol = (xs + xd) / (xi + xm + xs + xd)) :
    (-xi) * bsol = xm * bsol + (xs + xd) * (bsol - 1) := by
  subst ebsol
  field_simp
  ring

/-- For this barrier slope, the ideality factor 1/(1 − dB/dV) equals 1 + (C_d + C_s)/(C_i + C_m). -/
theorem ideality_factor_from_barrier_slope (xi xd xm xs bsol : ℝ) (hxi : 0 < xi) (hxd : 0 < xd) (hxm : 0 < xm) (hxs : 0 < xs)
    (hne : 1 - bsol ≠ 0) (ebsol : bsol = (xs + xd) / (xi + xm + xs + xd)) :
    1 / (1 - bsol) = 1 + (xd + xs) / (xi + xm) := by
  subst ebsol
  grind

/-- The derivative of the ideality factor with respect to the capacitance C_m of the metal-tied states, with the other capacitances fixed, is −(C_d + C_s)/(C_i + C_m)². -/
theorem deriv_ideality_factor_metal_tied_states (xi xd xm xs : ℝ) (hxi : 0 < xi) (hxd : 0 < xd) (hxm : 0 < xm) (hxs : 0 < xs) :
    deriv (fun xm ↦ 1 + (xd + xs) / (xi + xm)) xm = (-(xd + xs)) / (xi + xm) ^ 2 := by
  have hder : HasDerivAt (fun xm ↦ 1 + (xd + xs) / (xi + xm)) _ xm :=
    ((hasDerivAt_const _ (xd + xs)).fun_div ((hasDerivAt_id' _).const_add xi) (by positivity)).const_add 1
  rw [hder.deriv]
  ring

/-- The pinning parameter S = C_i/(C_i + C_m + C_s + C_d) satisfies the charge balance for a change of the metal work function at fixed bias. -/
theorem pinning_parameter_satisfies_charge_balance (xi xd xm xs ssol : ℝ) (hxi : 0 < xi) (hxd : 0 < xd) (hxm : 0 < xm) (hxs : 0 < xs)
    (essol : ssol = xi / (xi + xm + xs + xd)) :
    xi * (1 - ssol) = (xm + xs + xd) * ssol := by
  subst essol
  field_simp
  ring

/-- The capacitance q²D_m of the metal-tied states follows from the ideality factor n and the pinning parameter S as C_i[1/(nS) − 1]. -/
theorem metal_tied_states_from_ideality_and_pinning (xi xd xm xs nsol ssol : ℝ) (hxi : 0 < xi) (hxd : 0 < xd) (hxm : 0 < xm) (hxs : 0 < xs)
    (ensol : nsol = 1 + (xd + xs) / (xi + xm)) (essol : ssol = xi / (xi + xm + xs + xd)) :
    xi * (1 / (nsol * ssol) - 1) = xm := by
  subst essol ensol
  field_simp
  ring

/-- The capacitance q²D_s of the semiconductor-tied states follows from the ideality factor n and the pinning parameter S as C_i(n − 1)/(nS) − C_d. -/
theorem semiconductor_tied_states_from_ideality_and_pinning (xi xd xm xs nsol ssol : ℝ) (hxi : 0 < xi) (hxd : 0 < xd) (hxm : 0 < xm) (hxs : 0 < xs)
    (ensol : nsol = 1 + (xd + xs) / (xi + xm)) (essol : ssol = xi / (xi + xm + xs + xd)) :
    xi * (nsol - 1) / (nsol * ssol) - xd = xs := by
  subst essol ensol
  field_simp
  ring

/-- The average of the metal and semiconductor occupations, with weights ts/(tm + ts) and tm/(tm + ts), satisfies the steady-state balance of electron exchange with both sides. -/
theorem weighted_occupation_satisfies_steady_state (tm ts fm fs wt occ : ℝ) (htm : 0 < tm) (hts : 0 < ts) (hfm : 0 < fm) (hfs : 0 < fs)
    (ewt : wt = ts / (tm + ts)) (eocc : occ = wt * fm + (1 - wt) * fs) :
    fm / tm + fs / ts = occ / tm + occ / ts := by
  subst eocc ewt
  field_simp
  ring

/-- For states that exchange electrons with both sides, the derivative of the ideality factor with respect to q²D is [(1 − w)C_i − wC_d]/(C_i + wq²D)², with w, C_i and C_d fixed. -/
theorem deriv_ideality_factor_shared_states (xi xd xx w : ℝ) (hxi : 0 < xi) (hxd : 0 < xd) (hxx : 0 < xx) (hw : 0 < w) :
    deriv (fun xx ↦ 1 + (xd + (1 - w) * xx) / (xi + w * xx)) xx = ((1 - w) * xi - w * xd) / (xi + w * xx) ^ 2 := by
  have hder : HasDerivAt (fun xx ↦ 1 + (xd + (1 - w) * xx) / (xi + w * xx)) _ xx :=
    ((((hasDerivAt_id' _).const_mul (1 - w)).const_add xd).fun_div (((hasDerivAt_id' _).const_mul w).const_add xi) (by positivity)).const_add 1
  rw [hder.deriv]
  ring

end IdealityFactorAndBarrierPinningOf
